import Mathlib

/-!
# Hall transition weights of the unpaired Landau level of a massive Dirac cone

Independent electrons on a clean topological-insulator surface form a Dirac cone with velocity v and mass mm (an energy) in a perpendicular field B > 0. The magnetic energy is ee = √(2eħv²B), with e the elementary charge. Measured from the Dirac point, the unpaired Landau level has energy E₀ = −mm, and the first paired levels have E₊₁ = Eone and E₋₁ = −Eone, where Eone = √(ee² + mm²). The spin-up weights of the paired levels are u±₁² = (1 ± mm/Eone)/2; the unpaired level has spin-down weight w₀² = 1. In the zero-temperature Kubo formula for the Hall conductivity, in units of e²/h, levels j and k with |j| = |k| + 1 enter with the transition weight T(j,k) = ee² uⱼ² wₖ²/(Eⱼ − Eₖ)². These expressions are taken as given; the theorems are algebraic identities for them, assuming nonzero denominators.
-/

open Real

namespace HallTransitionWeightsOfTheUnpaired

/-- The transition weight T(1,0) between the first positive Landau level and the unpaired level equals 1 − u₊₁², one minus the spin-up weight of that positive level. -/
theorem first_level_to_unpaired_weight_eq_one_sub_spin_up_weight (ee mm Eone : ℝ) (hee : 0 < ee) (hne : (Eone + mm) ^ 2 ≠ 0) (hne1 : Eone ≠ 0)
    (eEone : Eone = √(ee ^ 2 + mm ^ 2)) :
    ee ^ 2 * (1 + mm / Eone) / 2 / (Eone + mm) ^ 2 = 1 - (1 + mm / Eone) / 2 := by
  subst eEone
  grind

/-- The transition weights between the unpaired level and the two levels at energies ±Eone add up to one: T(1,0) + T(−1,0) = 1. -/
theorem unpaired_level_transition_weights_sum_to_one (ee mm Eone : ℝ) (hee : 0 < ee) (hne : 2 * (Eone + mm) ^ 2 ≠ 0) (hne1 : Eone ≠ 0)
    (hne2 : 2 * (Eone - mm) ^ 2 ≠ 0) (eEone : Eone = √(ee ^ 2 + mm ^ 2)) :
    ee ^ 2 * ((1 + mm / Eone) / (2 * (Eone + mm) ^ 2) + (1 - mm / Eone) / (2 * (Eone - mm) ^ 2)) = 1 := by
  subst eEone
  grind

end HallTransitionWeightsOfTheUnpaired
